import Mathlib

/-!
# Grain growth along a copper line: start time and share of short grains

A narrow plated copper line recrystallises from nuclei that form a Poisson process of constant density n along the line. All nuclei start growing at the same instant t₀ and fill the cross-section from then on. Their flat fronts move both ways at constant speed v and stop where they meet. The transformed fraction X at time t ≥ t₀ then obeys −ln(1 − X) = 2nv(t − t₀). The symbols ya and yc are the values of −ln(1 − X) at the times ta and tc after plating. The straight line through these two points gives the start time t₀ = (ta·yc − tc·ya)/(yc − ya). The symbol x stands for 2nW, where W is the width of the line, and 1 − (1 + x)·exp(−x) is the share by number of grains shorter than W.
-/

open Real

namespace GrainGrowthAlongACopperLine

/-- The derivative of the start time t₀ with respect to ya, with yc and both times held fixed, is −yc·(tc − ta)/(yc − ya)². -/
theorem deriv_start_time_wrt_first_log_value (ya yc ta tc : ℝ) (hya : 0 < ya) (hyc : 0 < yc) (hta : 0 < ta) (htc : 0 < tc)
    (hne : yc - ya ≠ 0) (hne1 : (yc - ya) ^ 2 ≠ 0) :
    deriv (fun ya ↦ (ta * yc - tc * ya) / (yc - ya)) ya = (-yc) * (tc - ta) / (yc - ya) ^ 2 := by
  have hder : HasDerivAt (fun ya ↦ (ta * yc - tc * ya) / (yc - ya)) _ ya :=
    (((hasDerivAt_id' _).const_mul tc).const_sub (ta * yc)).fun_div ((hasDerivAt_id' _).const_sub yc) hne
  rw [hder.deriv]
  ring

/-- The derivative of the start time t₀ with respect to yc, with ya and both times held fixed, is ya·(tc − ta)/(yc − ya)². -/
theorem deriv_start_time_wrt_second_log_value (ya yc ta tc : ℝ) (hya : 0 < ya) (hyc : 0 < yc) (hta : 0 < ta) (htc : 0 < tc)
    (hne : yc - ya ≠ 0) (hne1 : (yc - ya) ^ 2 ≠ 0) :
    deriv (fun yc ↦ (ta * yc - tc * ya) / (yc - ya)) yc = ya * (tc - ta) / (yc - ya) ^ 2 := by
  have hder : HasDerivAt (fun yc ↦ (ta * yc - tc * ya) / (yc - ya)) _ yc :=
    (((hasDerivAt_id' _).const_mul ta).sub_const (tc * ya)).fun_div ((hasDerivAt_id' _).sub_const ya) hne
  rw [hder.deriv]
  ring

/-- The derivative of the share of grains shorter than the line width, with respect to x = 2nW, is x·exp(−x). -/
theorem deriv_short_grain_share_wrt_scaled_width (x : ℝ) (hx : 0 < x) :
    deriv (fun x ↦ 1 - (1 + x) * exp (-x)) x = x * exp (-x) := by
  have hder : HasDerivAt (fun x ↦ 1 - (1 + x) * exp (-x)) _ x :=
    (((hasDerivAt_id' _).const_add 1).fun_mul (hasDerivAt_id' _).fun_neg.exp).const_sub 1
  rw [hder.deriv]
  ring

end GrainGrowthAlongACopperLine
